import Mathlib

/-!
# O-atom loss on a resist film from the emission rise at clearing

O atoms from a constant source strip a resist film of area A in a reactor of volume V. Their density is uniform, losses are first order, and the emission is proportional to the density. When the resist clears, the steady emission rises by the fraction r.

The O-atom reaction probability on the resist is p. With incoming and returning atoms forming half-Maxwellians at one temperature, the surface loss velocity kₛ divided by the mean speed is x = p/(2(2 − p)).

The true emission plateau before clearing is a1, and b is a background offset shared by both plateaus.

L is the loss rate away from the film, W = kₛA/V the loss rate on the resist, and P that on a reactive stop layer exposed by clearing. Then r = (L + W)/(L + P) − 1, and the relaxation time after clearing is 1/(L + P).
-/

open Real

namespace OAtomLossOnAResist

/-- For a positive reaction probability p and nonzero denominators, inserting the ratio x = p/(2(2 − p)) of surface loss velocity to mean speed into 4x/(1 + 2x) gives back p. -/
theorem reaction_probability_from_loss_velocity_ratio (p : ℝ) (hp : 0 < p) (hne : 1 + 2 * (p / (2 * (2 - p))) ≠ 0) (hne1 : 2 * (2 - p) ≠ 0) :
    4 * (p / (2 * (2 - p))) / (1 + 2 * (p / (2 * (2 - p)))) = p := by
  grind

/-- For positive a1 and b, the factor a1/(a1 + b) by which a shared offset scales the inferred rise equals 1 − b/(a1 + b), where a1 + b is the reading before clearing with the offset included. -/
theorem shared_offset_factor_eq_one_sub_offset_fraction (b a1 : ℝ) (hb : 0 < b) (ha1 : 0 < a1) :
    a1 / (a1 + b) = 1 - b / (a1 + b) := by
  field_simp
  ring

/-- For positive loss rates, the relative rise (L + W)/(L + P) − 1 times the total loss rate L + P after clearing equals W − P, the loss rate on the resist minus that on the stop layer. -/
theorem rise_times_loss_rate_eq_resist_minus_stop_layer_rate (L W P : ℝ) (hL : 0 < L) (hW : 0 < W) (hP : 0 < P) :
    ((L + W) / (L + P) - 1) * (L + P) = W - P := by
  field_simp
  ring

end OAtomLossOnAResist
